import Mathlib

/-!
# Exponent identities for long-range two-electron integrals over Gaussians

Two unit spherical Gaussian charges with positive exponents p and q interact through the long-range kernel erf(w·r)/r, where r is the electron distance and w > 0 is the range parameter (atomic units). This kernel is a superposition of Gaussians exp(−u²r²) with u between 0 and w, and the integral for each factorises into Cartesian directions. The reduced exponent is rho = pq/(p+q).

Along one direction, x1 and x2 are the coordinates of the two electrons, each measured from the centre of its own charge, y = x1 − x2 is their difference, and X is the first centre's coordinate minus the second's. Thus y + X is the electrons' separation along that direction.

In the Gaussian product identity alone, p and q are instead the exponents of two s primitives, x1 and x2 their centres along one axis, and y the coordinate on that axis.
-/

open Real

namespace ExponentIdentitiesForLongRangeTwo

/-- Along one axis, the quadratic forms of two Gaussians with exponents p, q and centres x1, x2 add up to the constant pq(x1 − x2)²/(p+q) plus the quadratic form of one Gaussian with exponent p + q, centred at (p·x1 + q·x2)/(p+q). -/
theorem gaussian_product_exponent (p q x1 x2 y : ℝ) (hp : 0 < p) (hq : 0 < q) :
    p * (y - x1) ^ 2 + q * (y - x2) ^ 2 = p * q * (x1 - x2) ^ 2 / (p + q) + (p + q) * (y - (p * x1 + q * x2) / (p + q)) ^ 2 := by
  field_simp
  ring

/-- The combined exponent whose inverse is 1/p + 1/q + 1/w² equals the reduced exponent rho = pq/(p+q) times the factor w²/(w² + rho). -/
theorem attenuated_exponent_eq_scaled_reduced_exponent (p q w : ℝ) (hp : 0 < p) (hq : 0 < q) (hw : 0 < w) :
    1 / (1 / p + 1 / q + 1 / w ^ 2) = p * q / (p + q) * w ^ 2 / (w ^ 2 + p * q / (p + q)) := by
  field_simp
  ring

/-- The quadratic form p·x1² + q·x2² of the two charges equals p + q times the square of the weighted mean (p·x1 + q·x2)/(p+q), plus the reduced exponent pq/(p+q) times the square of the difference x1 − x2. -/
theorem charge_exponents_separate_into_mean_and_difference (p q x1 x2 : ℝ) (hp : 0 < p) (hq : 0 < q) :
    p * x1 ^ 2 + q * x2 ^ 2 = (p + q) * ((p * x1 + q * x2) / (p + q)) ^ 2 + p * q / (p + q) * (x1 - x2) ^ 2 := by
  field_simp
  ring

/-- For positive u, rho and X, the charges' term rho·y² and the Gaussian kernel's term u²(y + X)² add up to (rho + u²) times the square of y + u²X/(rho + u²), plus the y-independent remainder rho·u²X²/(rho + u²). -/
theorem complete_square_in_difference_coordinate (u rho X y : ℝ) (hu : 0 < u) (hrho : 0 < rho) (hX : 0 < X) :
    rho * y ^ 2 + u ^ 2 * (y + X) ^ 2 = (rho + u ^ 2) * (y + u ^ 2 * X / (rho + u ^ 2)) ^ 2 + rho * u ^ 2 * X ^ 2 / (rho + u ^ 2) := by
  field_simp
  ring

end ExponentIdentitiesForLongRangeTwo
